import Mathlib

/-!
# Degrees of rate control in a CO methanation model

CO methanation on a stepped nickel surface is modelled with one kind of site (*) and randomly distributed adsorbates. CO and H₂ adsorb in equilibrium. Step 1, CO* + * → C* + O*, and step 2, C* + H* → CH* + *, are irreversible with equal prefactors ν; O* and CH* have zero coverage.

g1 and g2 are the transition-state free energies of the steps, and gCO, gH and gC those of the adsorbates, all divided by kT, counted from the gases and free sites, and assumed positive. tCO, tH and tC are the steady-state coverages, ts is the fraction of free sites, and D = 1/ts. The rate r per site satisfies ln(r/ν) = −g1 − 2 ln D. A state's degree of rate control is the derivative of this logarithm with respect to minus its g, the other g's being fixed.
-/

open Real

namespace DegreesOfRateControlInA

/-- With the stated coverages, CO dissociation (step 1) and the hydrogenation of carbon (step 2) have equal rates. Both rates are divided by the common prefactor ν. -/
theorem steps_one_and_two_have_equal_rates (g1 g2 gC gCO gH D tC tCO tH ts : ℝ) (hg1 : 0 < g1) (hg2 : 0 < g2) (hgC : 0 < gC)
    (hgCO : 0 < gCO) (hgH : 0 < gH)
    (eD : D = 1 + exp (-gCO) + exp (-gH) + exp (g2 - g1 - gC))
    (etC : tC = exp (g2 - g1 - gC) / D) (etCO : tCO = exp (-gCO) / D)
    (etH : tH = exp (-gH) / D) (ets : ts = 1 / D) :
    exp (-(g1 - gCO)) * tCO * ts = exp (-(g2 - gC - gH)) * tC * tH := by
  subst ets etH etCO etC eD
  simp only [Real.exp_add, Real.exp_sub, Real.exp_neg]
  field_simp

/-- The degree of rate control of the transition state of CO dissociation is 1 minus twice the carbon coverage. -/
theorem rate_control_of_transition_state_one (g1 g2 gC gCO gH D tC : ℝ) (hg1 : 0 < g1) (hg2 : 0 < g2) (hgC : 0 < gC) (hgCO : 0 < gCO)
    (hgH : 0 < gH) (eD : D = 1 + exp (-gCO) + exp (-gH) + exp (g2 - g1 - gC))
    (etC : tC = exp (g2 - g1 - gC) / D) :
    -deriv (fun g1 ↦ (-g1) - 2 * log (1 + exp (-gCO) + exp (-gH) + exp (g2 - g1 - gC))) g1 = 1 - 2 * tC := by
  subst etC eD
  have hder : HasDerivAt (fun g1 ↦ (-g1) - 2 * log (1 + exp (-gCO) + exp (-gH) + exp (g2 - g1 - gC))) _ g1 :=
    (hasDerivAt_id' _).fun_neg.fun_sub ((((((hasDerivAt_id' _).const_sub g2).sub_const gC).exp.const_add (1 + exp (-gCO) + exp (-gH))).log (by positivity)).const_mul 2)
  rw [hder.deriv]
  ring

/-- The degree of rate control of the transition state of carbon hydrogenation is twice the carbon coverage. -/
theorem rate_control_of_transition_state_two (g1 g2 gC gCO gH D tC : ℝ) (hg1 : 0 < g1) (hg2 : 0 < g2) (hgC : 0 < gC) (hgCO : 0 < gCO)
    (hgH : 0 < gH) (eD : D = 1 + exp (-gCO) + exp (-gH) + exp (g2 - g1 - gC))
    (etC : tC = exp (g2 - g1 - gC) / D) :
    -deriv (fun g2 ↦ (-g1) - 2 * log (1 + exp (-gCO) + exp (-gH) + exp (g2 - g1 - gC))) g2 = 2 * tC := by
  subst etC eD
  have hder : HasDerivAt (fun g2 ↦ (-g1) - 2 * log (1 + exp (-gCO) + exp (-gH) + exp (g2 - g1 - gC))) _ g2 :=
    ((((((hasDerivAt_id' _).sub_const g1).sub_const gC).exp.const_add (1 + exp (-gCO) + exp (-gH))).log (by positivity)).const_mul 2).const_sub (-g1)
  rw [hder.deriv]
  ring

end DegreesOfRateControlInA
